import Mathlib

/-!
# Closing of an electrostatic switch: inertial and drag-limited motion

A rigid plate of mass m and area A, held by a spring, is released from rest and pulled towards an electrode at constant voltage V, without fringing fields. The gap is uu, its initial value gg, and KK = ε₀AV²/2, so the attractive force is KK/uu². With spring and gas film neglected, the kinetic energy is KK·(1/uu − 1/gg).

In the drag-limited model, a viscous, incompressible film resists the motion, and inertia and spring are neglected. Here th = ω₀t is the time t multiplied by the natural angular frequency ω₀, and sd is the gap divided by its initial value. The quality factor is q = mω₀/b, with b the film's damping coefficient at the initial gap, and kk = (4/27)(V/Vₚ)², with Vₚ the pull-in voltage.
-/

open Real

namespace ClosingOfAnElectrostaticSwitchInertial

/-- The derivative of the undamped plate's kinetic energy KK·(1/uu − 1/gg) with respect to the gap uu is the electrostatic force −KK/uu², negative towards a smaller gap. -/
theorem deriv_kinetic_energy_eq_electrostatic_force (uu KK gg : ℝ) (huu : 0 < uu) (hKK : 0 < KK) (hgg : 0 < gg) :
    deriv (fun uu ↦ KK * (1 / uu - 1 / gg)) uu = (-KK) / uu ^ 2 := by
  have hder : HasDerivAt (fun uu ↦ KK * (1 / uu - 1 / gg)) _ uu :=
    (((hasDerivAt_const _ 1).fun_div (hasDerivAt_id' _) (by positivity)).sub_const (1 / gg)).const_mul KK
  rw [hder.deriv]
  ring

/-- The exponentially shrinking relative gap sd = exp(−kk·q·th) satisfies the drag-limited equation of motion, (d sd/d th)/(q·sd³) = −kk/sd². -/
theorem exponential_gap_satisfies_drag_balance (th q kk sd : ℝ) (hth : 0 < th) (hq : 0 < q) (hkk : 0 < kk)
    (esd : sd = exp ((-kk) * q * th)) :
    deriv (fun th ↦ exp ((-kk) * q * th)) th / (q * sd ^ 3) = (-kk) / sd ^ 2 := by
  subst esd
  have hder : HasDerivAt (fun th ↦ exp ((-kk) * q * th)) _ th :=
    ((hasDerivAt_id' _).const_mul ((-kk) * q)).exp
  rw [hder.deriv]
  field_simp

end ClosingOfAnElectrostaticSwitchInertial
